import Mathlib

/-!
# Drift of charged particles to an oppositely charged sphere

Positively charged particles of charge q and mobility Z drift without inertia in a gas around a sphere of radius a with uniformly distributed charge Q < 0. Their velocity is the gas velocity plus Z times the electric field. The gas streams past at distant speed U; r is the distance from the sphere's centre, th the angle from the downstream direction, kk = Z|Q|/(4πε₀), and vr1 the radial particle velocity in creeping flow. Diffusion and space charge are left out at first.

Diffusion is then added in still gas, with the sphere a conductor at potential −V₀ relative to infinity: p = qV₀/(k_BT), and nn is the particle concentration divided by its distant value. Last, space charge is included without diffusion: t is the transit time of a particle cloud with initial concentration n₀, and s = ε₀/(n₀qZ).
-/

open Real

namespace DriftOfChargedParticlesToAn

/-- In creeping flow, the radial particle velocity obtained from the stream function is the radial gas velocity plus the electric drift −kk/r². -/
theorem radial_velocity_from_stream_function_creeping_flow (r th a kk U vr1 : ℝ) (hr : 0 < r) (hth : 0 < th) (ha : 0 < a) (hkk : 0 < kk)
    (hU : 0 < U) (hne : r ^ 2 * sin th ≠ 0)
    (evr1 : vr1 = deriv (fun th ↦ U * (r ^ 2 - 3 * a * r / 2 + a ^ 3 / (2 * r)) * (sin th) ^ 2 / 2 + kk * cos th) th / (r ^ 2 * sin th)) :
    vr1 = U * cos th * (r ^ 2 - 3 * a * r / 2 + a ^ 3 / (2 * r)) / r ^ 2 - kk / r ^ 2 := by
  subst evr1
  have hder : HasDerivAt (fun th ↦ U * (r ^ 2 - 3 * a * r / 2 + a ^ 3 / (2 * r)) * (sin th) ^ 2 / 2 + kk * cos th) _ th :=
    ((((hasDerivAt_id' _).sin.fun_pow 2).const_mul (U * (r ^ 2 - 3 * a * r / 2 + a ^ 3 / (2 * r)))).div_const 2).fun_add ((hasDerivAt_id' _).cos.const_mul kk)
  rw [hder.deriv]
  grind

/-- In creeping flow, the radial particle velocity obtained from the stream function at the sphere's surface is −kk/a², whatever the stream speed and the angle off the axis. -/
theorem surface_radial_velocity_creeping_flow (th a kk U : ℝ) (hth : 0 < th) (ha : 0 < a) (hkk : 0 < kk) (hU : 0 < U)
    (hne : a ^ 2 * sin th ≠ 0) :
    deriv (fun th ↦ U * (a ^ 2 - 3 * a * a / 2 + a ^ 3 / (2 * a)) * (sin th) ^ 2 / 2 + kk * cos th) th / (a ^ 2 * sin th) = (-kk) / a ^ 2 := by
  have hder : HasDerivAt (fun th ↦ U * (a ^ 2 - 3 * a * a / 2 + a ^ 3 / (2 * a)) * (sin th) ^ 2 / 2 + kk * cos th) _ th :=
    ((((hasDerivAt_id' _).sin.fun_pow 2).const_mul (U * (a ^ 2 - 3 * a * a / 2 + a ^ 3 / (2 * a)))).div_const 2).fun_add ((hasDerivAt_id' _).cos.const_mul kk)
  rw [hder.deriv]
  grind

/-- In potential flow, the radial particle velocity obtained from the stream function at the sphere's surface is likewise −kk/a², whatever the stream speed and the angle off the axis. -/
theorem surface_radial_velocity_potential_flow (th a kk U : ℝ) (hth : 0 < th) (ha : 0 < a) (hkk : 0 < kk) (hU : 0 < U)
    (hne : a ^ 2 * sin th ≠ 0) :
    deriv (fun th ↦ U * (a ^ 2 - a ^ 3 / a) * (sin th) ^ 2 / 2 + kk * cos th) th / (a ^ 2 * sin th) = (-kk) / a ^ 2 := by
  have hder : HasDerivAt (fun th ↦ U * (a ^ 2 - a ^ 3 / a) * (sin th) ^ 2 / 2 + kk * cos th) _ th :=
    ((((hasDerivAt_id' _).sin.fun_pow 2).const_mul (U * (a ^ 2 - a ^ 3 / a))).div_const 2).fun_add ((hasDerivAt_id' _).cos.const_mul kk)
  rw [hder.deriv]
  grind

/-- For the concentration profile nn, r² times the inward flux density from diffusion and electric drift, divided by the diffusion coefficient and the distant concentration, equals a·p/(1 − e^(−p)) at every radius r. -/
theorem inward_flux_times_radius_squared_with_diffusion (r a p nn : ℝ) (hr : 0 < r) (ha : 0 < a) (hp : 0 < p) (hne : exp p - 1 ≠ 0)
    (hne1 : 1 - exp (-p) ≠ 0) (enn : nn = (exp p - exp (p * a / r)) / (exp p - 1)) :
    r ^ 2 * (deriv (fun r ↦ (exp p - exp (p * a / r)) / (exp p - 1)) r + nn * deriv (fun r ↦ (-p) * a / r) r) = a * p / (1 - exp (-p)) := by
  subst enn
  have hder1 : HasDerivAt (fun r ↦ (exp p - exp (p * a / r)) / (exp p - 1)) _ r :=
    (((hasDerivAt_const _ (p * a)).fun_div (hasDerivAt_id' _) (by positivity)).exp.const_sub (exp p)).div_const (exp p - 1)
  have hder2 : HasDerivAt (fun r ↦ (-p) * a / r) _ r :=
    (hasDerivAt_const _ ((-p) * a)).fun_div (hasDerivAt_id' _) (by positivity)
  rw [hder1.deriv, hder2.deriv]
  simp only [Real.exp_add, Real.exp_sub, Real.exp_neg]
  field_simp
  ring

/-- The concentration relative to its initial value, 1/(1 + t/s), decreases with transit time at a rate equal to its own square divided by s. -/
theorem space_charge_dilution_rate (t s : ℝ) (ht : 0 < t) (hs : 0 < s) :
    deriv (fun t ↦ 1 / (1 + t / s)) t = (-(1 / (1 + t / s)) ^ 2) / s := by
  have hder : HasDerivAt (fun t ↦ 1 / (1 + t / s)) _ t :=
    (hasDerivAt_const _ 1).fun_div (((hasDerivAt_id' _).div_const s).const_add 1) (by positivity)
  rw [hder.deriv]
  field_simp
  ring

end DriftOfChargedParticlesToAn
